import Mathlib

/-!
# Mask demands for split lines and via arrays in EUV lithography

Lines, or a square via array, of pitch q are split among several exposures at wavelength w and numerical aperture g. Imaging is scalar, with thin periodic masks and a circular pupil of radius g in direction sines. Lines need two diffraction orders inside the pupil; vias need the four orders (0,0), (1,0), (0,1), (1,1). With source points allowed out to the pupil edge, the number of masks is at least w/(2gq) for lines and w²/(2g²q²) for vias.

A restricted source reaches only a fraction s of the pupil radius. The four orders of a square via mask form a square. In units of the pupil radius, place its diagonal from −s to +1 on an axis through the pupil centre. The other two corners then lie at (1−s)/2 along that axis and ±(1+s)/2 across it. The theorems are algebraic identities for these quantities.
-/

open Real

namespace MaskDemandsForSplitLinesAnd

/-- The lower bound w²/(2g²q²) on the number of via masks equals twice the square of the lower bound w/(2gq) on the number of line masks. -/
theorem via_bound_eq_twice_line_bound_squared (w q g : ℝ) (hw : 0 < w) (hq : 0 < q) (hg : 0 < g) :
    w ^ 2 / (2 * g ^ 2 * q ^ 2) = 2 * (w / (2 * g * q)) ^ 2 := by
  ring

/-- In units of the pupil radius, the two off-axis orders at ((1−s)/2, ±(1+s)/2) have squared distance (1+s²)/2 from the pupil centre. -/
theorem off_axis_orders_squared_pupil_radius (s : ℝ) (hs : 0 < s) :
    ((1 - s) / 2) ^ 2 + ((1 + s) / 2) ^ 2 = (1 + s ^ 2) / 2 := by
  ring

end MaskDemandsForSplitLinesAnd
